import Mathlib

/-!
# Removal of two oxygen molecules by radicals in a closed resist cell

A closed cell of light-curing resist initially holds two oxygen molecules. Light releases initiator radicals in independent events, with a probability per time proportional to the irradiance; the initiator density is held constant. Each radical removes one oxygen molecule as long as any remain, and nothing else consumes oxygen or radicals. The variable x is the light dose, expressed as the expected number of radicals released in the cell since the exposure began. At x, two oxygen molecules remain with probability exp(−x), one with probability x·exp(−x), and none with probability 1 − (1 + x)·exp(−x). The mean number remaining is (2 + x)·exp(−x).
-/

open Real

namespace RemovalOfTwoOxygenMoleculesBy

/-- The probability that exactly one oxygen molecule remains changes with x at a rate equal to the probability that two remain minus the probability that one remains. -/
theorem deriv_prob_one_oxygen_left (x : ℝ) (hx : 0 < x) :
    deriv (fun x ↦ x * exp (-x)) x = exp (-x) - x * exp (-x) := by
  have hder : HasDerivAt (fun x ↦ x * exp (-x)) _ x :=
    (hasDerivAt_id' _).fun_mul (hasDerivAt_id' _).fun_neg.exp
  rw [hder.deriv]
  ring

/-- The probability that no oxygen remains grows with x at a rate equal to the probability that exactly one molecule remains. -/
theorem deriv_prob_no_oxygen_left (x : ℝ) (hx : 0 < x) :
    deriv (fun x ↦ 1 - (1 + x) * exp (-x)) x = x * exp (-x) := by
  have hder : HasDerivAt (fun x ↦ 1 - (1 + x) * exp (-x)) _ x :=
    (((hasDerivAt_id' _).const_add 1).fun_mul (hasDerivAt_id' _).fun_neg.exp).const_sub 1
  rw [hder.deriv]
  ring

/-- The mean number of remaining oxygen molecules falls with x at the rate (1 + x)·exp(−x), which is the probability that the cell still holds oxygen. -/
theorem deriv_mean_oxygen_left (x : ℝ) (hx : 0 < x) :
    deriv (fun x ↦ (2 + x) * exp (-x)) x = (-(1 + x)) * exp (-x) := by
  have hder : HasDerivAt (fun x ↦ (2 + x) * exp (-x)) _ x :=
    ((hasDerivAt_id' _).const_add 2).fun_mul (hasDerivAt_id' _).fun_neg.exp
  rw [hder.deriv]
  ring

end RemovalOfTwoOxygenMoleculesBy
